import Mathlib

/-!
# Elmore delay of a via chain through stacked dies

A voltage step from an ideal source climbs through a stack of dies, with one through-silicon via per die. The source has the series resistance rd. Each via has the total resistance r and the total capacitance cv to ground, both spread uniformly along its length, and a load capacitance cp to ground at its upper end. Joint resistance, inductance, leakage and coupling to other signals are neglected, and all capacitances start uncharged.

The Elmore delay is the first moment of the normalized rate of voltage rise. Tn and Tn1 are the Elmore delays to the top die for stacks of n and n + 1 dies. Their closed form, rd·n·(cv + cp) + r·cv·n²/2 + r·cp·n·(n + 1)/2 for n dies, is taken as given. The number nx is the die count 2·rd/r − cp/(cv + cp). Both n and nx are treated as real numbers.
-/

open Real

namespace ElmoreDelayOfAViaChain

/-- Going from n to n + 1 dies raises the Elmore delay to the top die by rd·(cv + cp) + r·cv·(n + 1/2) + r·cp·(n + 1). -/
theorem elmore_delay_increase_for_one_more_die (rd r cv cp n Tn Tn1 : ℝ) (hrd : 0 < rd) (hr : 0 < r) (hcv : 0 < cv) (hcp : 0 < cp)
    (hn : 0 < n)
    (eTn : Tn = rd * n * (cv + cp) + r * cv * n ^ 2 / 2 + r * cp * n * (n + 1) / 2)
    (eTn1 : Tn1 = rd * (n + 1) * (cv + cp) + r * cv * (n + 1) ^ 2 / 2 + r * cp * (n + 1) * (n + 2) / 2) :
    Tn1 - Tn = rd * (cv + cp) + r * cv * (n + 1 / 2) + r * cp * (n + 1) := by
  subst eTn1 eTn
  ring

/-- At the die count nx = 2·rd/r − cp/(cv + cp), the two via terms of the Elmore delay together equal the driver term. -/
theorem via_terms_equal_driver_term_at_crossover (rd r cv cp nx : ℝ) (hrd : 0 < rd) (hr : 0 < r) (hcv : 0 < cv) (hcp : 0 < cp)
    (enx : nx = 2 * rd / r - cp / (cv + cp)) :
    r * cv * nx ^ 2 / 2 + r * cp * nx * (nx + 1) / 2 = rd * nx * (cv + cp) := by
  subst enx
  field_simp
  ring

end ElmoreDelayOfAViaChain
